import Mathlib

/-!
# Band-bottom energy of a monovalent metal to second order in an empty-core pseudopotential

The s-state at the band bottom of a monovalent metal is treated in a spherical cell of radius r, with zero slope of the wave function at the cell surface. Lengths are in Bohr radii and energies in rydbergs. The potential is an empty-core pseudopotential: zero inside the core radius b, and −2 divided by the distance from the centre outside it. Energy and wave function are expanded in powers of this potential. W1 is the first-order energy, which is the cell average of the potential, and W2R is the second-order energy. fR is the first-order change of the wave function at the cell surface, relative to the constant zeroth-order wave function, with the cell average of the change set to zero.
-/

open Real

namespace BandBottomEnergyOfAMonovalent

/-- At the cell radius √3·b, the first-order band-bottom energy equals −2/(√3·b), the value of the potential at the cell surface. -/
theorem first_order_energy_at_sqrt_three_core_radius (b : ℝ) (hb : 0 < b) :
    (-3) / (√3 * b) + 3 * b ^ 2 / (√3 * b) ^ 3 = (-2) / (√3 * b) := by
  field_simp
  rw [Real.sq_sqrt (by positivity)]
  ring

/-- The derivative of the second-order energy with respect to the cell radius equals 3/r times the sum of −W2R and 2·fR·(−2/r − W1). This is the second-order part of (3/r)·(surface density relative to the cell average)·(surface potential − band-bottom energy). -/
theorem deriv_second_order_energy_eq_surface_expression (r b W1 W2R fR : ℝ) (hr : 0 < r) (hb : 0 < b) (eW1 : W1 = (-3) / r + 3 * b ^ 2 / r ^ 3)
    (eW2R : W2R = (-1) / 10 + 27 * (b / r) ^ 2 / 10 - 8 * (b / r) ^ 3 + 69 * (b / r) ^ 4 / 10 - 3 * (b / r) ^ 6 / 2)
    (efR : fR = r * ((1 - (b / r) ^ 2) * (5 * (b / r) ^ 2 - 1) / 20)) :
    deriv (fun r ↦ (-1) / 10 + 27 * (b / r) ^ 2 / 10 - 8 * (b / r) ^ 3 + 69 * (b / r) ^ 4 / 10 - 3 * (b / r) ^ 6 / 2) r = 3 / r * ((-W2R) + 2 * fR * ((-2) / r - W1)) := by
  subst efR eW2R eW1
  have hder : HasDerivAt (fun r ↦ (-1) / 10 + 27 * (b / r) ^ 2 / 10 - 8 * (b / r) ^ 3 + 69 * (b / r) ^ 4 / 10 - 3 * (b / r) ^ 6 / 2) _ r :=
    ((((((((hasDerivAt_const _ b).fun_div (hasDerivAt_id' _) (by positivity)).fun_pow 2).const_mul 27).div_const 10).const_add ((-1) / 10)).fun_sub ((((hasDerivAt_const _ b).fun_div (hasDerivAt_id' _) (by positivity)).fun_pow 3).const_mul 8)).fun_add (((((hasDerivAt_const _ b).fun_div (hasDerivAt_id' _) (by positivity)).fun_pow 4).const_mul 69).div_const 10)).fun_sub (((((hasDerivAt_const _ b).fun_div (hasDerivAt_id' _) (by positivity)).fun_pow 6).const_mul 3).div_const 2)
  rw [hder.deriv]
  grind

end BandBottomEnergyOfAMonovalent
